import Mathlib

/-!
# Interface charge and relaxation in a leaky dielectric bilayer

Two ohmic dielectric layers in series, initially uncharged, are held at a constant voltage V from t = 0 on. Layers 1 and 2 have absolute permittivities e1, e2, conductivities s1, s2 and thicknesses d1, d2. Fields and currents count as positive from layer 1 to layer 2. Abbreviations are AA = e1·d2 + e2·d1, BB = s1·d2 + s2·d1 and MM = e2·s1 − e1·s2.

Qs is the steady free interface charge per area and tau = AA/BB the time constant. At time t after the step, qt is the interface charge per area, E1t and E2t are the layer fields, and Jstep is the terminal current density.

The steady stack is then short-circuited (interface charge per area qs, layer 1 field E1s) or open-circuited (qo, E1o, E2o). There t counts from the switching, and V is the voltage before it.
-/

open Real

namespace InterfaceChargeAndRelaxationInA

/-- After the voltage step, the interface charge per area changes at a rate equal to the conduction current density in layer 1 minus that in layer 2. -/
theorem interface_charge_balance_after_voltage_step (e1 e2 s1 s2 d1 d2 V t AA BB MM Qs tau qt E1t E2t : ℝ) (he1 : 0 < e1) (he2 : 0 < e2)
    (hs1 : 0 < s1) (hs2 : 0 < s2) (hd1 : 0 < d1) (hd2 : 0 < d2) (hV : 0 < V) (ht : 0 < t)
    (eAA : AA = e1 * d2 + e2 * d1) (eBB : BB = s1 * d2 + s2 * d1)
    (eMM : MM = e2 * s1 - e1 * s2) (eQs : Qs = V * MM / BB) (etau : tau = AA / BB)
    (eqt : qt = Qs * (1 - exp ((-t) / tau))) (eE1t : E1t = (e2 * V - d2 * qt) / AA)
    (eE2t : E2t = (e1 * V + d1 * qt) / AA) :
    deriv (fun t ↦ V * (e2 * s1 - e1 * s2) / (s1 * d2 + s2 * d1) * (1 - exp ((-t) / ((e1 * d2 + e2 * d1) / (s1 * d2 + s2 * d1))))) t = s1 * E1t - s2 * E2t := by
  subst eE2t eE1t eqt etau eQs eMM eBB eAA
  have hder : HasDerivAt (fun t ↦ V * (e2 * s1 - e1 * s2) / (s1 * d2 + s2 * d1) * (1 - exp ((-t) / ((e1 * d2 + e2 * d1) / (s1 * d2 + s2 * d1))))) _ t :=
    (((hasDerivAt_id' _).fun_neg.div_const ((e1 * d2 + e2 * d1) / (s1 * d2 + s2 * d1))).exp.const_sub 1).const_mul (V * (e2 * s1 - e1 * s2) / (s1 * d2 + s2 * d1))
  rw [hder.deriv]
  field_simp
  ring

/-- After the voltage step, the conduction and displacement current densities in layer 1 add up to Jstep, a constant leakage plus a term proportional to exp(−t/tau). -/
theorem layer_one_total_current_after_voltage_step (e1 e2 s1 s2 d1 d2 V t AA BB MM Qs tau qt E1t Jstep : ℝ) (he1 : 0 < e1) (he2 : 0 < e2)
    (hs1 : 0 < s1) (hs2 : 0 < s2) (hd1 : 0 < d1) (hd2 : 0 < d2) (hV : 0 < V) (ht : 0 < t)
    (eAA : AA = e1 * d2 + e2 * d1) (eBB : BB = s1 * d2 + s2 * d1)
    (eMM : MM = e2 * s1 - e1 * s2) (eQs : Qs = V * MM / BB) (etau : tau = AA / BB)
    (eqt : qt = Qs * (1 - exp ((-t) / tau))) (eE1t : E1t = (e2 * V - d2 * qt) / AA)
    (eJstep : Jstep = V * s1 * s2 / BB + V * d1 * d2 * MM ^ 2 / (AA ^ 2 * BB) * exp ((-t) / tau)) :
    s1 * E1t + e1 * deriv (fun t ↦ (e2 * V - d2 * (V * (e2 * s1 - e1 * s2) / (s1 * d2 + s2 * d1) * (1 - exp ((-t) / ((e1 * d2 + e2 * d1) / (s1 * d2 + s2 * d1)))))) / (e1 * d2 + e2 * d1)) t = Jstep := by
  subst eJstep eE1t eqt etau eQs eMM eBB eAA
  have hder : HasDerivAt (fun t ↦ (e2 * V - d2 * (V * (e2 * s1 - e1 * s2) / (s1 * d2 + s2 * d1) * (1 - exp ((-t) / ((e1 * d2 + e2 * d1) / (s1 * d2 + s2 * d1)))))) / (e1 * d2 + e2 * d1)) _ t :=
    ((((((hasDerivAt_id' _).fun_neg.div_const ((e1 * d2 + e2 * d1) / (s1 * d2 + s2 * d1))).exp.const_sub 1).const_mul (V * (e2 * s1 - e1 * s2) / (s1 * d2 + s2 * d1))).const_mul d2).const_sub (e2 * V)).div_const (e1 * d2 + e2 * d1)
  rw [hder.deriv]
  field_simp
  ring

/-- After the voltage step, the conduction and displacement current densities in layer 2 add up to the same Jstep. -/
theorem layer_two_total_current_after_voltage_step (e1 e2 s1 s2 d1 d2 V t AA BB MM Qs tau qt E2t Jstep : ℝ) (he1 : 0 < e1) (he2 : 0 < e2)
    (hs1 : 0 < s1) (hs2 : 0 < s2) (hd1 : 0 < d1) (hd2 : 0 < d2) (hV : 0 < V) (ht : 0 < t)
    (eAA : AA = e1 * d2 + e2 * d1) (eBB : BB = s1 * d2 + s2 * d1)
    (eMM : MM = e2 * s1 - e1 * s2) (eQs : Qs = V * MM / BB) (etau : tau = AA / BB)
    (eqt : qt = Qs * (1 - exp ((-t) / tau))) (eE2t : E2t = (e1 * V + d1 * qt) / AA)
    (eJstep : Jstep = V * s1 * s2 / BB + V * d1 * d2 * MM ^ 2 / (AA ^ 2 * BB) * exp ((-t) / tau)) :
    s2 * E2t + e2 * deriv (fun t ↦ (e1 * V + d1 * (V * (e2 * s1 - e1 * s2) / (s1 * d2 + s2 * d1) * (1 - exp ((-t) / ((e1 * d2 + e2 * d1) / (s1 * d2 + s2 * d1)))))) / (e1 * d2 + e2 * d1)) t = Jstep := by
  subst eJstep eE2t eqt etau eQs eMM eBB eAA
  have hder : HasDerivAt (fun t ↦ (e1 * V + d1 * (V * (e2 * s1 - e1 * s2) / (s1 * d2 + s2 * d1) * (1 - exp ((-t) / ((e1 * d2 + e2 * d1) / (s1 * d2 + s2 * d1)))))) / (e1 * d2 + e2 * d1)) _ t :=
    ((((((hasDerivAt_id' _).fun_neg.div_const ((e1 * d2 + e2 * d1) / (s1 * d2 + s2 * d1))).exp.const_sub 1).const_mul (V * (e2 * s1 - e1 * s2) / (s1 * d2 + s2 * d1))).const_mul d1).const_add (e1 * V)).div_const (e1 * d2 + e2 * d1)
  rw [hder.deriv]
  field_simp
  ring

/-- The time constant tau equals the sum of the layer capacitances per area divided by the sum of the layer conductances per area. -/
theorem time_constant_eq_capacitance_sum_div_conductance_sum (e1 e2 s1 s2 d1 d2 AA BB tau : ℝ) (he1 : 0 < e1) (he2 : 0 < e2) (hs1 : 0 < s1)
    (hs2 : 0 < s2) (hd1 : 0 < d1) (hd2 : 0 < d2) (eAA : AA = e1 * d2 + e2 * d1)
    (eBB : BB = s1 * d2 + s2 * d1) (etau : tau = AA / BB) :
    tau = (e1 / d1 + e2 / d2) / (s1 / d1 + s2 / d2) := by
  subst etau eBB eAA
  field_simp

/-- After the short circuit, the conduction and displacement current densities in layer 1 add up to −V·d1·d2·MM²/(AA²·BB)·exp(−t/tau). -/
theorem layer_one_total_current_after_short_circuit (e1 e2 s1 s2 d1 d2 V t AA BB MM Qs tau qs E1s : ℝ) (he1 : 0 < e1) (he2 : 0 < e2)
    (hs1 : 0 < s1) (hs2 : 0 < s2) (hd1 : 0 < d1) (hd2 : 0 < d2) (hV : 0 < V) (ht : 0 < t)
    (eAA : AA = e1 * d2 + e2 * d1) (eBB : BB = s1 * d2 + s2 * d1)
    (eMM : MM = e2 * s1 - e1 * s2) (eQs : Qs = V * MM / BB) (etau : tau = AA / BB)
    (eqs : qs = Qs * exp ((-t) / tau)) (eE1s : E1s = (-d2) * qs / AA) :
    s1 * E1s + e1 * deriv (fun t ↦ (-d2) * (V * (e2 * s1 - e1 * s2) / (s1 * d2 + s2 * d1) * exp ((-t) / ((e1 * d2 + e2 * d1) / (s1 * d2 + s2 * d1)))) / (e1 * d2 + e2 * d1)) t = (-V) * d1 * d2 * MM ^ 2 / (AA ^ 2 * BB) * exp ((-t) / tau) := by
  subst eE1s eqs etau eQs eMM eBB eAA
  have hder : HasDerivAt (fun t ↦ (-d2) * (V * (e2 * s1 - e1 * s2) / (s1 * d2 + s2 * d1) * exp ((-t) / ((e1 * d2 + e2 * d1) / (s1 * d2 + s2 * d1)))) / (e1 * d2 + e2 * d1)) _ t :=
    ((((hasDerivAt_id' _).fun_neg.div_const ((e1 * d2 + e2 * d1) / (s1 * d2 + s2 * d1))).exp.const_mul (V * (e2 * s1 - e1 * s2) / (s1 * d2 + s2 * d1))).const_mul (-d2)).div_const (e1 * d2 + e2 * d1)
  rw [hder.deriv]
  field_simp
  ring

/-- For the exponentially decaying open-circuit fields, the electric displacement in layer 2 minus that in layer 1 equals the interface charge per area qo. -/
theorem gauss_law_at_interface_in_open_circuit (e1 e2 s1 s2 d1 d2 V t BB E1o E2o qo : ℝ) (he1 : 0 < e1) (he2 : 0 < e2) (hs1 : 0 < s1)
    (hs2 : 0 < s2) (hd1 : 0 < d1) (hd2 : 0 < d2) (hV : 0 < V) (ht : 0 < t)
    (eBB : BB = s1 * d2 + s2 * d1) (eE1o : E1o = V * s2 / BB * exp ((-s1) * t / e1))
    (eE2o : E2o = V * s1 / BB * exp ((-s2) * t / e2))
    (eqo : qo = V * s1 * s2 / BB * (e2 / s2 * exp ((-s2) * t / e2) - e1 / s1 * exp ((-s1) * t / e1))) :
    e2 * E2o - e1 * E1o = qo := by
  subst eqo eE2o eE1o eBB
  field_simp

/-- In open circuit, the interface charge per area changes at a rate equal to the conduction current density in layer 1 minus that in layer 2. -/
theorem interface_charge_balance_in_open_circuit (e1 e2 s1 s2 d1 d2 V t BB E1o E2o : ℝ) (he1 : 0 < e1) (he2 : 0 < e2) (hs1 : 0 < s1)
    (hs2 : 0 < s2) (hd1 : 0 < d1) (hd2 : 0 < d2) (hV : 0 < V) (ht : 0 < t)
    (eBB : BB = s1 * d2 + s2 * d1) (eE1o : E1o = V * s2 / BB * exp ((-s1) * t / e1))
    (eE2o : E2o = V * s1 / BB * exp ((-s2) * t / e2)) :
    deriv (fun t ↦ V * s1 * s2 / (s1 * d2 + s2 * d1) * (e2 / s2 * exp ((-s2) * t / e2) - e1 / s1 * exp ((-s1) * t / e1))) t = s1 * E1o - s2 * E2o := by
  subst eE2o eE1o eBB
  have hder : HasDerivAt (fun t ↦ V * s1 * s2 / (s1 * d2 + s2 * d1) * (e2 / s2 * exp ((-s2) * t / e2) - e1 / s1 * exp ((-s1) * t / e1))) _ t :=
    (((((hasDerivAt_id' _).const_mul (-s2)).div_const e2).exp.const_mul (e2 / s2)).fun_sub ((((hasDerivAt_id' _).const_mul (-s1)).div_const e1).exp.const_mul (e1 / s1))).const_mul (V * s1 * s2 / (s1 * d2 + s2 * d1))
  rw [hder.deriv]
  field_simp
  ring

end InterfaceChargeAndRelaxationInA
